import Mathlib

/-!
# Kleinman symmetry and Miller's coefficient for the cubic anharmonic oscillator

A medium consists of identical, independent, undamped classical oscillators of number density Ns, mass ms and charge qs, with a cubic anharmonicity; e0 is the vacuum permittivity. The angular resonance frequencies along principal axes x and y are wx and wy, and w is the driving angular frequency. With Dx(w) = wx² − w² and Dy(w) = wy² − w², the second-harmonic susceptibility χ⁽²⁾ᵢⱼₖ is proportional to gᵢⱼₖ/(Dᵢ(2w)Dⱼ(w)Dₖ(w)), where the cubic constants gᵢⱼₖ are fully symmetric. Kleinman symmetry means that χ⁽²⁾ᵢⱼₖ is unchanged by permuting its indices.

For displacement u along x alone, the potential is ks·u²/2 + gs·u³/3, with spring constant ks = ms·wx² and cubic constant gs. The polarisation is Pv = Ns·qs·u, the static linear susceptibility is ch0 = Ns·qs²/(e0·ms·wx²), and Miller's coefficient, the ratio χ⁽²⁾/ch0³ at zero frequency, is Dsym = −e0²·gs/(Ns²·qs³).
-/

open Real

namespace KleinmanSymmetryAndMillerSCoefficient

/-- For positive frequencies and a nonzero denominator, Dy(2w)Dx(w)/(Dx(2w)Dy(w)), the model's ratio of the second-harmonic susceptibilities with first indices xy and yx, equals 1 + 3w²(wy² − wx²)/((wx² − 4w²)(wy² − w²)). -/
theorem kleinman_ratio_departure_from_one (w wx wy : ℝ) (hw : 0 < w) (hwx : 0 < wx) (hwy : 0 < wy)
    (hne : (wx ^ 2 - 4 * w ^ 2) * (wy ^ 2 - w ^ 2) ≠ 0) :
    (wy ^ 2 - 4 * w ^ 2) * (wx ^ 2 - w ^ 2) / ((wx ^ 2 - 4 * w ^ 2) * (wy ^ 2 - w ^ 2)) = 1 + 3 * w ^ 2 * (wy ^ 2 - wx ^ 2) / ((wx ^ 2 - 4 * w ^ 2) * (wy ^ 2 - w ^ 2)) := by
  grind

/-- For positive oscillator parameters, the potential energy density Ns·(ks·u²/2 + gs·u³/3) at displacement u = Pv/(Ns·qs) equals Pv²/(2·e0·ch0) − Dsym·Pv³/(3·e0²). Its quadratic term in the polarisation is set by the linear susceptibility and its cubic term by Miller's coefficient. -/
theorem energy_density_in_polarisation_with_miller_coefficient (Pv gs qs ms Ns e0 wx Dsym ch0 ks : ℝ) (hgs : 0 < gs) (hqs : 0 < qs) (hms : 0 < ms)
    (hNs : 0 < Ns) (he0 : 0 < e0) (hwx : 0 < wx)
    (eDsym : Dsym = (-e0 ^ 2) * gs / (Ns ^ 2 * qs ^ 3))
    (ech0 : ch0 = Ns * qs ^ 2 / (e0 * ms * wx ^ 2)) (eks : ks = ms * wx ^ 2) :
    Ns * (ks * (Pv / (Ns * qs)) ^ 2 / 2 + gs * (Pv / (Ns * qs)) ^ 3 / 3) = Pv ^ 2 / (2 * e0 * ch0) - Dsym * Pv ^ 3 / (3 * e0 ^ 2) := by
  subst eks ech0 eDsym
  field_simp
  ring

end KleinmanSymmetryAndMillerSCoefficient
